import Mathlib

/-!
# Outer-sphere reorganisation energy of an ion near a metal electrode

An ion in a polar solvent takes up an electron from a metal electrode. The metal is an ideal conductor with a plane surface, and the solvent is a uniform linear dielectric. The fast part of its polarisation follows the field at once, while the slow part stays fixed during the electron's jump. The ion is a sphere with its charge spread uniformly over the surface.

e0 is the vacuum permittivity. ko is the relative permittivity due to the fast polarisation alone, ks that due to both parts, and chi = ks − ko. D0 and D1 are the magnitudes of the electric displacement at one point, in the same direction, for the ion's charge before and after the transfer. y is the distance of the ion's centre from the metal surface divided by the ion's radius.
-/

open Real

namespace OuterSphereReorganisationEnergyOfAn

/-- At displacement D0, changing the slow polarisation from its equilibrium value for D0 to that for D1 raises the free energy density by (D1 − D0)²/(2·e0) · (1/ko − 1/ks). -/
theorem free_energy_density_cost_of_slow_polarisation_change (ko ks e0 D0 D1 chi : ℝ) (hko : 0 < ko) (hks : 0 < ks) (he0 : 0 < e0) (hD0 : 0 < D0)
    (hD1 : 0 < D1) (hne : 2 * e0 * (ks - ko) ≠ 0) (echi : chi = ks - ko) :
    (D0 - chi * D1 / ks) ^ 2 / (2 * e0 * ko) + (chi * D1 / ks) ^ 2 / (2 * e0 * (ks - ko)) - ((D0 - chi * D0 / ks) ^ 2 / (2 * e0 * ko) + (chi * D0 / ks) ^ 2 / (2 * e0 * (ks - ko))) = (D1 - D0) ^ 2 / (2 * e0) * (1 / ko - 1 / ks) := by
  subst echi
  field_simp
  ring

/-- The field term chi²/(ko·ks²) and the slow-polarisation term chi/ks² add up to the dielectric factor 1/ko − 1/ks of the reorganisation energy. -/
theorem field_and_polarisation_terms_sum_to_dielectric_factor (ko ks chi : ℝ) (hko : 0 < ko) (hks : 0 < ks) (echi : chi = ks - ko) :
    chi ^ 2 / (ko * ks ^ 2) + chi / ks ^ 2 = 1 / ko - 1 / ks := by
  subst echi
  field_simp
  ring

/-- If the ratio of the reorganisation energy to its value far from the metal is 1 − 1/(2y), its derivative with respect to y is 1/(2y²). -/
theorem deriv_reorganisation_energy_ratio_wrt_distance (y : ℝ) (hy : 0 < y) :
    deriv (fun y ↦ 1 - 1 / (2 * y)) y = 1 / (2 * y ^ 2) := by
  have hder : HasDerivAt (fun y ↦ 1 - 1 / (2 * y)) _ y :=
    ((hasDerivAt_const _ 1).fun_div ((hasDerivAt_id' _).const_mul 2) (by positivity)).const_sub 1
  rw [hder.deriv]
  ring

end OuterSphereReorganisationEnergyOfAn
